import Mathlib

/-!
# Scaling of the best radius for matching optical defects to SRAM bitmap fails

Defects from an optical inspection are matched to single-bit SRAM fails lying within a distance r. Each fail has, with probability pp, one true partner defect, whose offsets along the two axes are independent zero-mean Gaussians with standard deviation ss, the registration error. Unrelated defects form an independent Poisson background of areal density DD. Every pair within r scores +1 if true and −1 otherwise.

Write L = ln[pp/(2π·ss²·DD)]. For L > 0 the expected score is greatest at the radius r* with r*² = 2·ss²·L, a formula taken here as given. The theorems differentiate 2·ss²·L with respect to pp or DD, holding the other parameters fixed, multiply by that variable and divide by 4·ss²·L = 2r*². For L > 0 the result is the local scaling exponent ∂ln r*/∂ln pp or ∂ln r*/∂ln DD.
-/

open Real

namespace ScalingOfTheBestRadiusFor

/-- For positive ss, pp and DD with L ≠ 0, pp·∂(2·ss²·L)/∂pp divided by 4·ss²·L equals 1/(2L). For L > 0 this is the local exponent ∂ln r*/∂ln pp of the best radius with respect to the partner probability. -/
theorem radius_exponent_in_partner_probability (ss pp DD : ℝ) (hss : 0 < ss) (hpp : 0 < pp) (hDD : 0 < DD)
    (hne : 4 * ss ^ 2 * log (pp / (2 * π * ss ^ 2 * DD)) ≠ 0)
    (hne1 : 2 * log (pp / (2 * π * ss ^ 2 * DD)) ≠ 0) :
    pp * deriv (fun pp ↦ 2 * ss ^ 2 * log (pp / (2 * π * ss ^ 2 * DD))) pp / (4 * ss ^ 2 * log (pp / (2 * π * ss ^ 2 * DD))) = 1 / (2 * log (pp / (2 * π * ss ^ 2 * DD))) := by
  have hder : HasDerivAt (fun pp ↦ 2 * ss ^ 2 * log (pp / (2 * π * ss ^ 2 * DD))) _ pp :=
    (((hasDerivAt_id' _).div_const (2 * π * ss ^ 2 * DD)).log (by positivity)).const_mul (2 * ss ^ 2)
  rw [hder.deriv]
  field_simp
  ring

/-- For positive ss, pp and DD with L ≠ 0, DD·∂(2·ss²·L)/∂DD divided by 4·ss²·L equals −1/(2L). For L > 0 this is the local exponent ∂ln r*/∂ln DD of the best radius with respect to the background defect density. -/
theorem radius_exponent_in_background_density (ss pp DD : ℝ) (hss : 0 < ss) (hpp : 0 < pp) (hDD : 0 < DD)
    (hne : 4 * ss ^ 2 * log (pp / (2 * π * ss ^ 2 * DD)) ≠ 0)
    (hne1 : 2 * log (pp / (2 * π * ss ^ 2 * DD)) ≠ 0) :
    DD * deriv (fun DD ↦ 2 * ss ^ 2 * log (pp / (2 * π * ss ^ 2 * DD))) DD / (4 * ss ^ 2 * log (pp / (2 * π * ss ^ 2 * DD))) = (-1) / (2 * log (pp / (2 * π * ss ^ 2 * DD))) := by
  have hder : HasDerivAt (fun DD ↦ 2 * ss ^ 2 * log (pp / (2 * π * ss ^ 2 * DD))) _ DD :=
    (((hasDerivAt_const _ pp).fun_div ((hasDerivAt_id' _).const_mul (2 * π * ss ^ 2)) (by positivity)).log (by positivity)).const_mul (2 * ss ^ 2)
  rw [hder.deriv]
  field_simp
  ring

end ScalingOfTheBestRadiusFor
